import Mathlib

/-!
# Thermal resistance of a small black sphere in a phonon medium

A black, isothermal sphere of radius a1 is embedded in an infinite medium and is slightly warmer than the medium far away. The medium is gray: all its phonons have the speed v1 and the mean free path L1, and their heat capacity per volume is C1. Scattering conserves energy and makes the phonon direction isotropic. The bulk thermal conductivity is k1; in terms of the phonon quantities it is C1·v1·L1/3. The thermal resistance is the temperature difference divided by the steady heat flow out of the sphere. Its ballistic value holds if no emitted phonon returns to the sphere. Its Fourier value follows from Fourier's law with a continuous temperature at the surface.
-/

open Real

namespace ThermalResistanceOfASmallBlack

/-- The ballistic resistance 1/(π·a1²·C1·v1) equals L1/(3π·k·a1²), where k is the bulk conductivity C1·v1·L1/3. -/
theorem ballistic_resistance_in_terms_of_conductivity (a1 L1 C1 v1 : ℝ) (ha1 : 0 < a1) (hL1 : 0 < L1) (hC1 : 0 < C1) (hv1 : 0 < v1) :
    1 / (π * a1 ^ 2 * C1 * v1) = L1 / (3 * π * (C1 * v1 * L1 / 3) * a1 ^ 2) := by
  field_simp

/-- In the bound on the probability that an emitted phonon returns after two or more scatterings, the prefactor of the small-wavenumber part equals (a1/L1)²/(2π). -/
theorem multiple_scattering_bound_prefactor (a1 L1 : ℝ) (ha1 : 0 < a1) (hL1 : 0 < L1) :
    π * a1 ^ 2 * L1 * 4 * π / ((2 * π) ^ 3 * L1 ^ 3) = a1 ^ 2 / (2 * π * L1 ^ 2) := by
  field_simp
  ring

/-- The Fourier resistance 1/(4π·k1·a1) divided by the ballistic resistance L1/(3π·k1·a1²) is 3/4 of the ratio of sphere radius to mean free path. -/
theorem fourier_to_ballistic_resistance_ratio (a1 L1 k1 : ℝ) (ha1 : 0 < a1) (hL1 : 0 < L1) (hk1 : 0 < k1) :
    1 / (4 * π * k1 * a1) / (L1 / (3 * π * k1 * a1 ^ 2)) = 3 * a1 / (4 * L1) := by
  field_simp

end ThermalResistanceOfASmallBlack
